import Mathlib

/-!
# Dirac s₁/₂ and p₁/₂ electrons near a point nucleus and inside a uniformly charged nucleus

An electron of mass m obeys the radial Dirac equation around a nucleus of charge Ze. Write z = Zα < 1, with α the fine-structure constant, and gg = γ = √(1 − z²).

For a point nucleus, a bound j = 1/2 state with principal quantum number n has k = n − 1 and Nk = √(k² + 2kγ + 1). Its energy, including rest energy, in units of mc² is wk = (k + γ)/Nk (Sommerfeld's formula).

Inside a uniformly charged nucleus of radius R, put u = r/R. Neglecting the mass and energy terms, the large radial s component through order z² is P = u[1 − z²(3u²/8 − u⁴/10 + u⁶/120)], scaled so that P/u → 1 at the centre. For nuclear radius sv·R, the interior potential energy in units of zħc/R is −(3 − u²/sv²)/(2·sv); dV is its derivative with respect to sv at sv = 1 and fixed u.
-/

open Real

namespace DiracSAndPElectronsNear

/-- For k > 0 and γ > 0, the Dirac–Coulomb energy wk in units of mc² satisfies 1 − wk² = (1 − γ²)/Nk². -/
theorem one_sub_squared_dirac_coulomb_energy (gg k Nk wk : ℝ) (hgg : 0 < gg) (hk : 0 < k) (eNk : Nk = √(k ^ 2 + 2 * k * gg + 1))
    (ewk : wk = (k + gg) / Nk) :
    1 - wk ^ 2 = (1 - gg ^ 2) / Nk ^ 2 := by
  subst ewk eNk
  field_simp
  rw [Real.sq_sqrt (by positivity)]
  ring

/-- At the nuclear surface u = 1, the interior expression for the large component P through order z² equals 1 − 17z²/60. -/
theorem interior_large_component_at_nuclear_surface (z : ℝ) (hz : 0 < z) :
    1 * (1 - z ^ 2 * (3 * 1 ^ 2 / 8 - 1 ^ 4 / 10 + 1 ^ 6 / 120)) = 1 - 17 * z ^ 2 / 60 := by
  ring

/-- At fixed electron position, the derivative of the interior potential energy with respect to the nuclear radius is (3/2)(1 − u²), in units of zħc/R². -/
theorem interior_potential_derivative_wrt_nuclear_radius (u dV : ℝ) (hu : 0 < u)
    (edV : dV = deriv (fun sv ↦ (-(3 - u ^ 2 / sv ^ 2)) / (2 * sv)) 1) :
    dV = 3 / 2 * (1 - u ^ 2) := by
  subst edV
  have hder : HasDerivAt (fun sv ↦ (-(3 - u ^ 2 / sv ^ 2)) / (2 * sv)) _ 1 :=
    (((hasDerivAt_const _ (u ^ 2)).fun_div ((hasDerivAt_id' _).fun_pow 2) (by positivity)).const_sub 3).fun_neg.fun_div ((hasDerivAt_id' _).const_mul 2) (by positivity)
  rw [hder.deriv]
  ring

end DiracSAndPElectronsNear
